import Mathlib

/-!
# Sensitivity of a varactor doubler's inferred series resistance to the measured powers

A varactor frequency doubler is modelled as a lossless junction in series with a constant resistance rs, with current at the input frequency f and at 2f alone. The power absorbed at f is pa, and the power delivered to the load at 2f is pb. The diode input resistance at f is ra, and the load resistance at 2f is rb. Half the squared peak currents at f and 2f are pa / ra and pb / rb. The power lost in the series resistance is pa − pb, which gives the premise rs = (pa − pb) / (pa / ra + pb / rb). The power passing through the junction is pb + rs · pb / rb. Each derivative is taken with respect to one power, with the other power, ra and rb held fixed.
-/

open Real

namespace SensitivityOfAVaractorDoublerS

/-- The relative sensitivity of the inferred series resistance to the input power equals the power passing through the junction divided by the difference between input and output power. -/
theorem relative_sensitivity_of_series_resistance_to_input_power (pa pb ra rb rs : ℝ) (hpa : 0 < pa) (hpb : 0 < pb) (hra : 0 < ra) (hrb : 0 < rb)
    (hne : rs ≠ 0) (hne1 : pa - pb ≠ 0) (ers : rs = (pa - pb) / (pa / ra + pb / rb)) :
    pa * deriv (fun pa ↦ (pa - pb) / (pa / ra + pb / rb)) pa / rs = (pb + rs * pb / rb) / (pa - pb) := by
  subst ers
  have hder : HasDerivAt (fun pa ↦ (pa - pb) / (pa / ra + pb / rb)) _ pa :=
    ((hasDerivAt_id' _).sub_const pb).fun_div (((hasDerivAt_id' _).div_const ra).add_const (pb / rb)) (by positivity)
  rw [hder.deriv]
  field_simp
  ring

/-- The relative sensitivity of the inferred series resistance to the output power equals minus the power passing through the junction divided by the difference between input and output power. -/
theorem relative_sensitivity_of_series_resistance_to_output_power (pa pb ra rb rs : ℝ) (hpa : 0 < pa) (hpb : 0 < pb) (hra : 0 < ra) (hrb : 0 < rb)
    (hne : rs ≠ 0) (hne1 : pa - pb ≠ 0) (ers : rs = (pa - pb) / (pa / ra + pb / rb)) :
    pb * deriv (fun pb ↦ (pa - pb) / (pa / ra + pb / rb)) pb / rs = (-(pb + rs * pb / rb)) / (pa - pb) := by
  subst ers
  have hder : HasDerivAt (fun pb ↦ (pa - pb) / (pa / ra + pb / rb)) _ pb :=
    ((hasDerivAt_id' _).const_sub pa).fun_div (((hasDerivAt_id' _).div_const rb).const_add (pa / ra)) (by positivity)
  rw [hder.deriv]
  field_simp
  ring

end SensitivityOfAVaractorDoublerS
